import Mathlib

/-!
# Excitation energies in the independent electron pair approximation with localised and delocalised orbitals

Two identical, non-interacting two-electron units each have an even occupied orbital 1 and an odd virtual orbital 2. In the independent electron pair approximation, the double excitations coupled to the Hartree–Fock reference lie 2Δ above it for localised occupied orbitals and 2D above it for fully delocalised ones.

Within one unit, ha = h₁₁ and hb = h₂₂ are one-electron integrals, ja = J₁₁, jb = J₂₂ and jc = J₁₂ are Coulomb integrals, and ks = K is the exchange integral. The orbital energies are ε₁ = h₁₁ + J₁₁ and ε₂ = h₂₂ + 2J₁₂ − K; gs = g = ε₂ − ε₁. In the Pariser–Parr–Pople model of an ethylene π bond, ts = t is minus the hopping element, us = U the on-site repulsion and vs = V the intersite repulsion. All variables are assumed positive.
-/

open Real

namespace ExcitationEnergiesInTheIndependentElectron

/-- The energy difference 2Δ = 2(h₂₂ − h₁₁) + J₂₂ − J₁₁ between the configurations 2² and 1² of one unit equals 2(ε₂ − ε₁) + J₁₁ + J₂₂ − 4J₁₂ + 2K, with the orbital energies written out in integrals. -/
theorem localised_excitation_energy_in_orbital_energies (ks ja jb jc ha hb : ℝ) (hks : 0 < ks) (hja : 0 < ja) (hjb : 0 < jb) (hjc : 0 < jc)
    (hha : 0 < ha) (hhb : 0 < hb) :
    2 * (hb - ha) + jb - ja = 2 * (hb + 2 * jc - ks - (ha + ja)) + ja + jb - 4 * jc + 2 * ks := by
  ring

/-- The delocalised excitation energy 2D = 2g + J₁₁/2 + J₂₂ − 2J₁₂ + K minus the localised one, 2Δ = 2g + J₁₁ + J₂₂ − 4J₁₂ + 2K, equals 2J₁₂ − K − J₁₁/2. -/
theorem delocalised_minus_localised_excitation_energy (gs ks ja jb jc : ℝ) (hgs : 0 < gs) (hks : 0 < ks) (hja : 0 < ja) (hjb : 0 < jb)
    (hjc : 0 < jc) :
    2 * gs + ja / 2 + jb - 2 * jc + ks - (2 * gs + ja + jb - 4 * jc + 2 * ks) = 2 * jc - ks - ja / 2 := by
  ring

/-- With the Pariser–Parr–Pople values g = 2t + V, J₁₁ = J₂₂ = (U + V)/2 and 2J₁₂ − K = (U + 3V)/2 inserted, half the delocalised excitation energy, D = [2g + J₁₁/2 + J₂₂ − (2J₁₂ − K)]/2, equals 2t + (U − V)/8 + 3V/4. -/
theorem half_delocalised_excitation_energy_in_ppp_model (ts us vs : ℝ) (hts : 0 < ts) (hus : 0 < us) (hvs : 0 < vs) :
    (2 * (2 * ts + vs) + (us + vs) / 4 + (us + vs) / 2 - (us + 3 * vs) / 2) / 2 = 2 * ts + (us - vs) / 8 + 3 * vs / 4 := by
  ring

end ExcitationEnergiesInTheIndependentElectron
